import Mathlib

/-!
# Size of a spherical-cap island at the layer–island threshold area

An unstrained film with isotropic surface energy lies on a flat, rigid substrate, either as a flat layer or as a single island in the form of a spherical cap. Gravity and the line energy of the island edge are neglected. The flat layer has thickness hh. The cap has the same volume as the layer and the contact angle of lowest energy, measured through the film; c is the cosine of this angle, taken as positive here. At is the threshold area of the flat layer, at which layer and cap have equal energy: At = 9π·hh²·(2 + c)/(1 − c). The volume at the threshold is At·hh, and the expression 3·hh/(1 − c) is the cap's radius of curvature there.
-/

open Real

namespace SizeOfASphericalCapIsland

/-- For a spherical cap with the volume of the flat layer at the threshold area, the cube of the radius of curvature, as given by the cap's volume formula, equals (3·hh/(1 − c))³. -/
theorem cap_radius_cubed_at_threshold_area (hh c At : ℝ) (hhh : 0 < hh) (hc : 0 < c) (hne : 1 - c ≠ 0)
    (hne1 : π * (1 - c) ^ 2 * (2 + c) ≠ 0) (eAt : At = 9 * π * hh ^ 2 * (2 + c) / (1 - c)) :
    3 * At * hh / (π * (1 - c) ^ 2 * (2 + c)) = (3 * hh / (1 - c)) ^ 3 := by
  subst eAt
  field_simp
  ring

/-- The base of a cap with radius of curvature 3·hh/(1 − c) occupies the fraction (1 + c)/(2 + c) of the threshold area. -/
theorem cap_base_fraction_of_threshold_area (hh c At : ℝ) (hhh : 0 < hh) (hc : 0 < c) (hne : 1 - c ≠ 0) (hne1 : At ≠ 0)
    (eAt : At = 9 * π * hh ^ 2 * (2 + c) / (1 - c)) :
    π * (3 * hh / (1 - c)) ^ 2 * (1 - c ^ 2) / At = (1 + c) / (2 + c) := by
  subst eAt
  field_simp
  ring

/-- A great circle of the sphere with radius 3·hh/(1 − c), to which the cap belongs, has an area equal to the fraction 1/((1 − c)(2 + c)) of the threshold area. -/
theorem great_circle_fraction_of_threshold_area (hh c At : ℝ) (hhh : 0 < hh) (hc : 0 < c) (hne : 1 - c ≠ 0) (hne1 : At ≠ 0)
    (hne2 : (1 - c) * (2 + c) ≠ 0) (eAt : At = 9 * π * hh ^ 2 * (2 + c) / (1 - c)) :
    π * (3 * hh / (1 - c)) ^ 2 / At = 1 / ((1 - c) * (2 + c)) := by
  subst eAt
  field_simp
  ring

end SizeOfASphericalCapIsland
